import Mathlib

/-!
# Ohnishi number of a two-component copolymer and the mole-weighted mean

A polymer of C, H and O is etched steadily. Each oxygen atom leaves as CO, and ion removal of the remaining, unpaired carbon atoms sets the pace. At equal ion flux, yield and atomic density, the thickness etch rate is then proportional to the Ohnishi number: all atoms divided by unpaired carbon atoms.

In a uniform copolymer, p is the mole fraction of repeat units of type 1 and 1 − p that of type 2. A1 and A2 count all atoms per unit, hydrogen included. b1 and b2 count unpaired carbon atoms per unit (carbon minus oxygen atoms). These counts and p are positive. The homopolymers have Ohnishi numbers A1/b1 and A2/b2, with mole-weighted mean p·A1/b1 + (1 − p)·A2/b2. The copolymer's Ohnishi number f is given by the mixing rule f = (p·A1 + (1 − p)·A2)/(p·b1 + (1 − p)·b2), taken here as a premise.
-/

open Real

namespace OhnishiNumberOfATwoComponent

/-- The copolymer's Ohnishi number f minus the mole-weighted mean of the homopolymer Ohnishi numbers equals p(1 − p)(b1 − b2)(A1/b1 − A2/b2) divided by p·b1 + (1 − p)·b2, the mean number of unpaired carbon atoms per unit, which is assumed nonzero. -/
theorem copolymer_ohnishi_number_sub_mole_weighted_mean (p A1 A2 b1 b2 f : ℝ) (hp : 0 < p) (hA1 : 0 < A1) (hA2 : 0 < A2) (hb1 : 0 < b1)
    (hb2 : 0 < b2) (hne : p * b1 + (1 - p) * b2 ≠ 0)
    (ef : f = (p * A1 + (1 - p) * A2) / (p * b1 + (1 - p) * b2)) :
    f - p * A1 / b1 - (1 - p) * A2 / b2 = p * (1 - p) * (b1 - b2) * (A1 / b1 - A2 / b2) / (p * b1 + (1 - p) * b2) := by
  subst ef
  field_simp
  ring

/-- Writing the repeat unit of type 1 twice as long, so that the two Ohnishi numbers are weighted by p/2 and 1 − p and renormalised by the nonzero total 1 − p/2, changes their mole-weighted mean by p(1 − p)(A2/b2 − A1/b1)/(2 − p). -/
theorem mole_weighted_mean_shift_on_doubling_repeat_unit (p A1 A2 b1 b2 : ℝ) (hp : 0 < p) (hA1 : 0 < A1) (hA2 : 0 < A2) (hb1 : 0 < b1)
    (hb2 : 0 < b2) (hne : 1 - p / 2 ≠ 0) (hne1 : 2 - p ≠ 0) :
    (p / 2 * A1 / b1 + (1 - p) * A2 / b2) / (1 - p / 2) - p * A1 / b1 - (1 - p) * A2 / b2 = p * (1 - p) * (A2 / b2 - A1 / b1) / (2 - p) := by
  field_simp
  ring

end OhnishiNumberOfATwoComponent
